import Mathlib

/-!
# Film force from the bow of a strongly bowed wafer

A thin film bows an initially flat wafer with free edges into a spherical shape. The wafer is modelled as an isotropic disc in von Kármán plate theory, with small slopes, quadratic deflection and negligible film stiffness. Y is its Young's modulus, v its Poisson ratio, d its thickness, a its radius and z its bow (height of the edge above the centre). All are taken positive, with v ≠ 1.

Making the energy stationary gives the film force per unit width at curvature κ, taken here as given:

Y·d²·κ/(6(1 − v)) · [1 + (1 − v)/(1 + v) · (κ/κ_c)²],

where κ_c = 4d/(a²√(1 + v)) is the critical curvature. FB denotes the force per unit width written in terms of the bow,

FB = Y/(3a²(1 − v)) · [d²z + (1 − v)z³/4],

and qq = (1 − v)z²/(4d²) is the ratio of its cubic term to its linear Stoney term.
-/

open Real

namespace FilmForceFromTheBowOf

/-- Substituting the curvature κ = 2z/a² into the force–curvature relation gives FB, the linear Stoney term plus a term cubic in the bow. -/
theorem film_force_in_terms_of_bow (Y v d a z FB : ℝ) (hY : 0 < Y) (hv : 0 < v) (hd : 0 < d) (ha : 0 < a) (hz : 0 < z)
    (hne : 1 - v ≠ 0) (hne1 : 6 * (1 - v) ≠ 0)
    (eFB : FB = Y / (1 - v) / (3 * a ^ 2) * (d ^ 2 * z + (1 - v) * z ^ 3 / 4)) :
    Y * d ^ 2 * (2 * z / a ^ 2) / (6 * (1 - v)) * (1 + (1 - v) / (1 + v) * (2 * z / a ^ 2 / (4 * d / (a ^ 2 * √(1 + v)))) ^ 2) = FB := by
  subst eFB
  field_simp
  rw [Real.sq_sqrt (by positivity)]
  ring

/-- At fixed bow, radius and elastic constants, (∂FB/∂d)·d/FB = 2/(1 + qq). This is the factor by which a small relative error in the wafer thickness enters the film force. -/
theorem relative_sensitivity_of_film_force_to_wafer_thickness (Y v d a z FB qq : ℝ) (hY : 0 < Y) (hv : 0 < v) (hd : 0 < d) (ha : 0 < a) (hz : 0 < z)
    (hne : 1 - v ≠ 0) (hne1 : FB ≠ 0) (hne2 : 1 + qq ≠ 0)
    (eFB : FB = Y / (1 - v) / (3 * a ^ 2) * (d ^ 2 * z + (1 - v) * z ^ 3 / 4))
    (eqq : qq = (1 - v) * z ^ 2 / (4 * d ^ 2)) :
    deriv (fun d ↦ Y / (1 - v) / (3 * a ^ 2) * (d ^ 2 * z + (1 - v) * z ^ 3 / 4)) d * d / FB = 2 / (1 + qq) := by
  subst eqq eFB
  have hder : HasDerivAt (fun d ↦ Y / (1 - v) / (3 * a ^ 2) * (d ^ 2 * z + (1 - v) * z ^ 3 / 4)) _ d :=
    ((((hasDerivAt_id' _).fun_pow 2).mul_const z).add_const ((1 - v) * z ^ 3 / 4)).const_mul (Y / (1 - v) / (3 * a ^ 2))
  rw [hder.deriv]
  field_simp
  ring

end FilmForceFromTheBowOf
